import Mathlib

/-!
# Codewords interleaved across unequal memory layers: mean error rate and lifetime sensitivity

In a layered charge-trap memory, a bit read from layer j after N program-erase cycles is wrong with probability rj = aj·N^q. The coefficients aj are positive, and all layers share the exponent q > 0. Different cells err independently. A codeword is decodable if its fraction of wrong bits is at most pp. An interleaved codeword takes equally many cells from every layer; for long codewords, the lifetime is the cycle count at which the mean layer error rate reaches pp.

In the first theorem, r1 and r2 are the bit error probabilities of two layers, and x is the variable of the probability generating function for the number of wrong bits among four bits from different cells, two per layer. In the second, a1, a2, a3 are the coefficients of three layers, and log(3·pp/(a1 + a2 + a3))/q is the natural logarithm of the interleaved lifetime.
-/

open Real

namespace CodewordsInterleavedAcrossUnequalMemoryLayers

/-- For four independent bits, two from each of two layers, the derivative of the generating function (1 − r1 + r1·x)²(1 − r2 + r2·x)² at x = 1, divided by 4, equals (r1 + r2)/2. This quantity is the expected fraction of wrong bits. -/
theorem expected_wrong_fraction_of_four_bits_eq_mean_layer_rate (r1 r2 : ℝ) (hr1 : 0 < r1) (hr2 : 0 < r2) :
    deriv (fun x ↦ (1 - r1 + r1 * x) ^ 2 * (1 - r2 + r2 * x) ^ 2) 1 / 4 = (r1 + r2) / 2 := by
  have hder : HasDerivAt (fun x ↦ (1 - r1 + r1 * x) ^ 2 * (1 - r2 + r2 * x) ^ 2) _ 1 :=
    ((((hasDerivAt_id' _).const_mul r1).const_add (1 - r1)).fun_pow 2).fun_mul ((((hasDerivAt_id' _).const_mul r2).const_add (1 - r2)).fun_pow 2)
  rw [hder.deriv]
  ring

/-- For three interleaved layers, a1 times the derivative of the logarithm of the lifetime with respect to a1 equals −a1/(q·(a1 + a2 + a3)). This is −1/q times the first layer's share of the errors. -/
theorem log_lifetime_sensitivity_to_one_of_three_layers (q pp a1 a2 a3 : ℝ) (hq : 0 < q) (hpp : 0 < pp) (ha1 : 0 < a1) (ha2 : 0 < a2)
    (ha3 : 0 < a3) :
    a1 * deriv (fun a1 ↦ log (3 * pp / (a1 + a2 + a3)) / q) a1 = (-a1) / (q * (a1 + a2 + a3)) := by
  have hder : HasDerivAt (fun a1 ↦ log (3 * pp / (a1 + a2 + a3)) / q) _ a1 :=
    (((hasDerivAt_const _ (3 * pp)).fun_div (((hasDerivAt_id' _).add_const a2).add_const a3) (by positivity)).log (by positivity)).div_const q
  rw [hder.deriv]
  field_simp
  ring

end CodewordsInterleavedAcrossUnequalMemoryLayers
